import Mathlib

/-!
# Bridge circuit and island model of a polycrystalline film with uneven barriers

A polycrystalline film one grain thick conducts over barriers φ, with local conductance proportional to exp(−φ/kT). s0 is the conductance at the mean barrier φ₀, and x = exp(w/kT), so s0·x belongs to the barrier φ₀ − w and s0/x to φ₀ + w.

A square patch is modelled as five bonds: two in series in an upper row, two in a lower row, and a middle bond joining the midpoints of the rows. The long quotients are its conductance between the left and right electrodes. y is the conductance of the middle bond divided by s0; where y is absent, that bond has conductance s0.

isl is the effective sheet conductivity, divided by s0, of a film filled with coated discs. Half of each disc's area is a core of conductivity s0·x, the rest a shell of s0/x. Its formula is a premise.
-/

open Real

namespace BridgeCircuitAndIslandModelOf

/-- If the upper left and lower right bonds have conductance s0·x and the other two outer bonds s0/x, the patch has conductance s0, whatever the value of x. -/
theorem diagonal_patch_conductance_eq_s0 (s0 x : ℝ) (hs0 : 0 < s0) (hx : 0 < x) :
    (s0 * x * (s0 / x) * (s0 / x + s0 * x) + s0 / x * (s0 * x) * (s0 * x + s0 / x) + s0 * (s0 * x + s0 / x) * (s0 / x + s0 * x)) / ((s0 * x + s0 / x) * (s0 / x + s0 * x) + s0 * (s0 * x + s0 / x + s0 / x + s0 * x)) = s0 := by
  field_simp
  ring

/-- With the same diagonal arrangement and a middle bond of conductance s0·y, the patch has conductance s0·(2 + (x + 1/x)·y) / (x + 1/x + 2y). -/
theorem diagonal_patch_conductance_with_middle_bond (s0 x y : ℝ) (hs0 : 0 < s0) (hx : 0 < x) (hy : 0 < y) :
    (s0 * x * (s0 / x) * (s0 / x + s0 * x) + s0 / x * (s0 * x) * (s0 * x + s0 / x) + s0 * y * (s0 * x + s0 / x) * (s0 / x + s0 * x)) / ((s0 * x + s0 / x) * (s0 / x + s0 * x) + s0 * y * (s0 * x + s0 / x + s0 / x + s0 * x)) = s0 * (2 + (x + 1 / x) * y) / (x + 1 / x + 2 * y) := by
  field_simp
  ring

/-- If both bonds of the upper row have conductance s0·x and both bonds of the lower row s0/x, the patch has conductance s0·(x + 1/x)/2. -/
theorem row_patch_conductance (s0 x : ℝ) (hs0 : 0 < s0) (hx : 0 < x) :
    (s0 * x * (s0 * x) * (s0 / x + s0 / x) + s0 / x * (s0 / x) * (s0 * x + s0 * x) + s0 * (s0 * x + s0 / x) * (s0 * x + s0 / x)) / ((s0 * x + s0 * x) * (s0 / x + s0 / x) + s0 * (s0 * x + s0 * x + s0 / x + s0 / x)) = s0 * (x + 1 / x) / 2 := by
  field_simp
  ring

/-- If both bonds on the left have conductance s0·x and both bonds on the right s0/x, the patch has conductance 2·s0/(x + 1/x). -/
theorem column_patch_conductance (s0 x : ℝ) (hs0 : 0 < s0) (hx : 0 < x) :
    (s0 * x * (s0 / x) * (s0 * x + s0 / x) + s0 * x * (s0 / x) * (s0 * x + s0 / x) + s0 * (s0 * x + s0 * x) * (s0 / x + s0 / x)) / ((s0 * x + s0 / x) * (s0 * x + s0 / x) + s0 * (s0 * x + s0 / x + s0 * x + s0 / x)) = 2 * s0 / (x + 1 / x) := by
  field_simp
  ring

/-- The effective conductivity of the island film deviates from s0 by the fraction −(x − 1)³ / (x·(x² + 3)). -/
theorem island_film_relative_deviation_from_s0 (x isl : ℝ) (hx : 0 < x) (eisl : isl = (3 * x ^ 2 + 1) / (x * (x ^ 2 + 3))) :
    isl - 1 = (-(x - 1) ^ 3) / (x * (x ^ 2 + 3)) := by
  subst eisl
  field_simp
  ring

/-- Replacing x by 1/x, which exchanges the conductivities of core and shell, turns the relative conductivity isl of the island film into its reciprocal. -/
theorem island_film_inverted_contrast_gives_reciprocal (x isl : ℝ) (hx : 0 < x) (eisl : isl = (3 * x ^ 2 + 1) / (x * (x ^ 2 + 3))) :
    (3 * (1 / x) ^ 2 + 1) / (1 / x * ((1 / x) ^ 2 + 3)) = 1 / isl := by
  subst eisl
  field_simp
  ring

end BridgeCircuitAndIslandModelOf
